import Mathlib

/-!
# Thickness errors and the threshold voltage of an ultrathin transistor channel

The body of an n-channel transistor is modelled as a layer between hard walls with one occupied subband, whose energy is π²ħ²/(2m · thickness²), where m is the confinement mass. The threshold voltage is the gate voltage at which the electron sheet density reaches a fixed value. Temperature, insulator capacitance and all other terms in the threshold are taken as independent of thickness. The threshold voltages of two devices then differ by π²ħ²/(2qm) times the difference of their inverse squared thicknesses, where q is the elementary charge. The theorems concern these inverse squares.

In both theorems t is the nominal thickness. In the first, d is the amount by which a body is too thick. In the second, half of the devices have thickness t − s and half have t + s, so t is also the mean thickness and s its standard deviation.
-/

open Real

namespace ThicknessErrorsAndTheThresholdVoltage

/-- When a body is too thick by d, the inverse square of its thickness changes by the first-order term −2d/t³ times the factor (1 + d/(2t))/(1 + d/t)². -/
theorem inv_sq_thickness_change_of_thicker_body (t d : ℝ) (ht : 0 < t) (hd : 0 < d) :
    1 / (t + d) ^ 2 - 1 / t ^ 2 = (-2) * d / t ^ 3 * (1 + d / (2 * t)) / (1 + d / t) ^ 2 := by
  field_simp
  ring

/-- Half the difference between the inverse squared thicknesses of the devices at t − s and those at t + s equals 2st/(t² − s²)². -/
theorem half_difference_inv_sq_thickness_of_two_groups (t s : ℝ) (ht : 0 < t) (hs : 0 < s) (hne : (t - s) ^ 2 ≠ 0)
    (hne1 : (t ^ 2 - s ^ 2) ^ 2 ≠ 0) :
    (1 / (t - s) ^ 2 - 1 / (t + s) ^ 2) / 2 = 2 * s * t / (t ^ 2 - s ^ 2) ^ 2 := by
  grind

end ThicknessErrorsAndTheThresholdVoltage
